import Mathlib

/-!
# Threading arm blocked by a crossing misfit dislocation, and misfit stress in a film

A threading dislocation arm glides through a strained film of thickness H and meets a repelling misfit dislocation lying across its path at the interface. Film and wafer are one isotropic elastic solid with shear modulus G and Poisson ratio v. The arm has Burgers vector length q and constant line tension Tq, and sa is the sine of the angle between its slip plane and the interface. The opposing stress at height z above the interface is modelled as a/z, with a = Gq/(2π(1 − v)). Under a resolved shear stress p, the arm is held below the height a/p and feels the full p above it. Image stresses, lattice friction and reactions between the lines are neglected. The threshold value of p is pth = (Tq·sa/q + a)/H. The misfit strain has magnitude e in both in-plane directions, sgm is the corresponding in-plane stress, and the surface is free of normal stress.
-/

open Real

namespace ThreadingArmBlockedByACrossing

/-- At the resolved shear stress pth, the forward force on the part of the arm above the closed region equals the line tension. -/
theorem channel_force_eq_line_tension_at_threshold_stress (q a H Tq sa pth : ℝ) (hq : 0 < q) (ha : 0 < a) (hH : 0 < H) (hTq : 0 < Tq)
    (hsa : 0 < sa) (epth : pth = (Tq * sa / q + a) / H) :
    pth * q * (H - a / pth) / sa = Tq := by
  subst epth
  field_simp
  ring

/-- With the in-plane stress 2G(1 + v)e/(1 − v) in both directions, Hooke's law gives an in-plane strain equal to the misfit strain e. -/
theorem misfit_strain_from_equal_biaxial_stress (G e v sgm : ℝ) (hG : 0 < G) (he : 0 < e) (hv : 0 < v) (hne : 1 - v ≠ 0)
    (esgm : sgm = 2 * G * (1 + v) * e / (1 - v)) :
    (sgm - v * sgm) / (2 * G * (1 + v)) = e := by
  subst esgm
  field_simp

end ThreadingArmBlockedByACrossing
